import Mathlib

/-!
# Elastic energy of a spherical grain transforming inside a matrix

A spherical tetragonal grain, bonded stress-free into a large matrix, turns monoclinic. Grain and matrix are linearly elastic and isotropic with equal constants; transformation shear costs no energy.

The symbol t is the volume strain of a free grain on transforming, taken positive, and ed is the confined grain's actual volume strain. k is the bulk modulus, and q = 4μ/3 is the matrix's stiffness, with μ the shear modulus. The elastic energy of grain and matrix per unit grain volume is k(ed − t)²/2 + q·ed²/2, and the pressure in the grain is k(t − ed).

Y is Young's modulus and n is Poisson's ratio, both taken positive, so k = Y/[3(1 − 2n)] and q = 2Y/[3(1 + n)]. At mechanical equilibrium ed = αt, with α = k/(k + q) = (1 + n)/[3(1 − n)].
-/

open Real

namespace ElasticEnergyOfASphericalGrain

/-- The derivative of the elastic energy with respect to the grain's volume strain ed vanishes at ed = kt/(k + q). -/
theorem elastic_energy_stationary_at_equilibrium_strain (k q t : ℝ) (hk : 0 < k) (hq : 0 < q) (ht : 0 < t) :
    deriv (fun ed ↦ k * (ed - t) ^ 2 / 2 + q * ed ^ 2 / 2) (k * t / (k + q)) = 0 := by
  have hder : HasDerivAt (fun ed ↦ k * (ed - t) ^ 2 / 2 + q * ed ^ 2 / 2) _ (k * t / (k + q)) :=
    (((((hasDerivAt_id' _).sub_const t).fun_pow 2).const_mul k).div_const 2).fun_add ((((hasDerivAt_id' _).fun_pow 2).const_mul q).div_const 2)
  rw [hder.deriv]
  field_simp
  ring

/-- At the strain ed = kt/(k + q), the elastic energies of grain and matrix add up to kqt²/[2(k + q)] per unit grain volume, the energy of two springs k and q in series. -/
theorem elastic_energy_at_equilibrium_eq_springs_in_series (k q t : ℝ) (hk : 0 < k) (hq : 0 < q) (ht : 0 < t) :
    k * (k * t / (k + q) - t) ^ 2 / 2 + q * (k * t / (k + q)) ^ 2 / 2 = k * q * t ^ 2 / (2 * (k + q)) := by
  field_simp
  ring

/-- With k = Y/[3(1 − 2n)] and q = 2Y/[3(1 + n)], and for nonzero denominators, the elastic energy kqt²/[2(k + q)] equals Yt²/[9(1 − n)]. -/
theorem elastic_energy_in_young_modulus_and_poisson_ratio (t Y n : ℝ) (ht : 0 < t) (hY : 0 < Y) (hn : 0 < n)
    (hne : 2 * (Y / (3 * (1 - 2 * n)) + 2 * Y / (3 * (1 + n))) ≠ 0)
    (hne1 : 3 * (1 - 2 * n) ≠ 0) (hne2 : 9 * (1 - n) ≠ 0) :
    Y / (3 * (1 - 2 * n)) * (2 * Y / (3 * (1 + n))) * t ^ 2 / (2 * (Y / (3 * (1 - 2 * n)) + 2 * Y / (3 * (1 + n)))) = Y * t ^ 2 / (9 * (1 - n)) := by
  grind

/-- With k = Y/[3(1 − 2n)] and α = (1 + n)/[3(1 − n)], and for nonzero denominators, the pressure k(1 − α)t in the grain equals 2Yt/[9(1 − n)]. -/
theorem grain_pressure_in_young_modulus_and_poisson_ratio (t Y n : ℝ) (ht : 0 < t) (hY : 0 < Y) (hn : 0 < n) (hne : 3 * (1 - 2 * n) ≠ 0)
    (hne1 : 3 * (1 - n) ≠ 0) (hne2 : 9 * (1 - n) ≠ 0) :
    Y / (3 * (1 - 2 * n)) * (1 - (1 + n) / (3 * (1 - n))) * t = 2 * Y * t / (9 * (1 - n)) := by
  grind

end ElasticEnergyOfASphericalGrain
